import Mathlib

/-!
# Axial growth of a silicon wire through a gold–silicon droplet

A cylindrical silicon wire grows from SiCl₄, H₂ and HCl through a droplet on its top face; the droplet stays unchanged. The wire has diameter d and length len; num is the number of atoms added at constant diameter, vol the volume per atom, surf the sidewall free energy per unit area, and drive the free energy released per atom passing from the gas to flat bulk silicon.

Wires of diameters da and db grow in the same gas at speeds ua and ub. Each speed is uinf·(1 − dcrit/diameter), with critical diameter dcrit and large-diameter limit uinf.

The partial pressures of SiCl₄, H₂ and HCl are qS, qH and qC; qK is the value of qC⁴/(qS·qH²) at equilibrium with flat silicon, and lnS is the natural logarithm of the supersaturation qK·qS·qH²/qC⁴.
-/

open Real

namespace AxialGrowthOfASiliconWire

/-- The free energy released per atom added in axial growth is the driving force for flat silicon minus the sidewall term 4·vol·surf/d. -/
theorem axial_driving_force_eq_flat_minus_sidewall_term (d vol surf drive num : ℝ) (hd : 0 < d) (hvol : 0 < vol) (hsurf : 0 < surf)
    (hdrive : 0 < drive) (hnum : 0 < num) :
    -deriv (fun num ↦ (-num) * drive + surf * π * d * (4 * vol * num / (π * d ^ 2))) num = drive - 4 * vol * surf / d := by
  have hder : HasDerivAt (fun num ↦ (-num) * drive + surf * π * d * (4 * vol * num / (π * d ^ 2))) _ num :=
    ((hasDerivAt_id' _).fun_neg.mul_const drive).fun_add ((((hasDerivAt_id' _).const_mul (4 * vol)).div_const (π * d ^ 2)).const_mul (surf * π * d))
  rw [hder.deriv]
  field_simp
  ring

/-- When the wire thickens at constant length, the sidewall area formed per volume added is 2/d. -/
theorem sidewall_area_per_volume_in_radial_growth (d len : ℝ) (hd : 0 < d) (hlen : 0 < len)
    (hne : deriv (fun d ↦ π * d ^ 2 * len / 4) d ≠ 0) :
    deriv (fun d ↦ π * d * len) d / deriv (fun d ↦ π * d ^ 2 * len / 4) d = 2 / d := by
  have hder1 : HasDerivAt (fun d ↦ π * d * len) _ d :=
    ((hasDerivAt_id' _).const_mul π).mul_const len
  have hder2 : HasDerivAt (fun d ↦ π * d ^ 2 * len / 4) _ d :=
    ((((hasDerivAt_id' _).fun_pow 2).const_mul π).mul_const len).div_const 4
  rw [hder1.deriv, hder2.deriv]
  field_simp
  ring

/-- If the growth speeds of two wires follow uinf·(1 − dcrit/diameter), the critical diameter equals (ua − ub)/(ua/db − ub/da). -/
theorem critical_diameter_from_two_growth_speeds (uinf dcrit da db ua ub : ℝ) (huinf : 0 < uinf) (hdcrit : 0 < dcrit) (hda : 0 < da)
    (hdb : 0 < db) (hne : ua / db - ub / da ≠ 0) (eua : ua = uinf * (1 - dcrit / da))
    (eub : ub = uinf * (1 - dcrit / db)) :
    (ua - ub) / (ua / db - ub / da) = dcrit := by
  subst eub eua
  grind

end AxialGrowthOfASiliconWire
